import Mathlib

/-!
# Conduction and bottom-plate loss of a switched-capacitor converter

A switched-capacitor converter with input voltage Vi delivers the current Js at the ripple-free output voltage Vs. Its flying capacitance Cs, built from identical cells and switched at frequency fs, settles fully in each phase. In this slow-switching limit the output resistance is 1/(Ms·Cs·fs), where Ms is a topology constant. In a two-to-one stage the capacitor delivers the charge Cs·(Vi − 2·Vs) twice per cycle.

Every cell brings its own bottom plate, so the parasitic capacitance is ks·Cs, with ks the ratio of parasitic to flying capacitance. It is charged to Vs and discharged to ground once per cycle. The model takes the total loss to be the conduction loss Js²/(Ms·Cs·fs) plus the bottom-plate loss ks·Cs·fs·Vs². The output power is Vs·Js. The factor by which the capacitor bank is enlarged is ns; for whole ns it counts parallel copies. All quantities are positive.
-/

open Real

namespace ConductionAndBottomPlateLossOf

/-- With the current I = 2·fs·Cs·(Vi − 2·Vs) of a two-to-one stage, the output voltage Vs equals Vi/2 − I/(4·Cs·fs). -/
theorem two_to_one_output_voltage (Cs fs Vs Vi : ℝ) (hCs : 0 < Cs) (hfs : 0 < fs) (hVs : 0 < Vs) (hVi : 0 < Vi) :
    Vi / 2 - 2 * fs * Cs * (Vi - 2 * Vs) / (4 * Cs * fs) = Vs := by
  field_simp
  ring

/-- The total loss divided by the output power is the sum of the conduction term Js/(Ms·Cs·fs·Vs) and the bottom-plate term ks·Cs·fs·Vs/Js. -/
theorem fractional_loss_eq_conduction_plus_bottom_plate (Cs fs Vs Js ks Ms : ℝ) (hCs : 0 < Cs) (hfs : 0 < fs) (hVs : 0 < Vs) (hJs : 0 < Js)
    (hks : 0 < ks) (hMs : 0 < Ms) :
    (Js ^ 2 / (Ms * Cs * fs) + ks * Cs * fs * Vs ^ 2) / (Vs * Js) = Js / (Ms * Cs * fs * Vs) + ks * Cs * fs * Vs / Js := by
  field_simp

/-- The conduction and bottom-plate terms of the fractional loss multiply to ks/Ms, whatever the capacitance, frequency, output voltage and load current. -/
theorem product_of_fractional_loss_terms (Cs fs Vs Js ks Ms : ℝ) (hCs : 0 < Cs) (hfs : 0 < fs) (hVs : 0 < Vs) (hJs : 0 < Js)
    (hks : 0 < ks) (hMs : 0 < Ms) :
    Js / (Ms * Cs * fs * Vs) * (ks * Cs * fs * Vs / Js) = ks / Ms := by
  field_simp

/-- At the same frequency and output voltage, ns times the loss of a converter with flying capacitance Cs delivering Js/ns equals the loss of one converter with flying capacitance ns·Cs and parasitic capacitance ks·ns·Cs delivering Js. -/
theorem parallel_copies_loss_eq_enlarged_bank_loss (Cs fs Vs Js ks Ms ns : ℝ) (hCs : 0 < Cs) (hfs : 0 < fs) (hVs : 0 < Vs) (hJs : 0 < Js)
    (hks : 0 < ks) (hMs : 0 < Ms) (hns : 0 < ns) :
    ns * ((Js / ns) ^ 2 / (Ms * Cs * fs) + ks * Cs * fs * Vs ^ 2) = Js ^ 2 / (Ms * ns * Cs * fs) + ks * ns * Cs * fs * Vs ^ 2 := by
  field_simp

end ConductionAndBottomPlateLossOf
